import Mathlib

/-!
# Bound fraction and half-dissociation temperature of a Lewis acid–base adduct

A gaseous Lewis acid A and a base B form a 1:1 adduct, A + B ⇌ AB, in an ideal gas mixture at equilibrium. The base is in such excess that its partial pressure p is taken as constant. The standard enthalpy ΔH° and entropy ΔS° of adduct formation are negative and independent of temperature.

In the theorems, hh = −ΔH°, ss = −ΔS°, rr is the molar gas constant R and T is the temperature. The symbol u has two meanings. In `bound_fraction_deriv_log_binding_ratio` it is the ratio of bound to free acid, κ = K·p/p°, with K the equilibrium constant and p° the standard pressure. In the other two theorems it is the relative base pressure p/p°. The half-dissociation temperature, at which half of the acid is bound, is hh / (ss − rr · log u).
-/

open Real

namespace BoundFractionAndHalfDissociationTemperature

/-- The derivative of the bound fraction κ/(1 + κ) with respect to ln κ equals the bound fraction times the free fraction of the acid. -/
theorem bound_fraction_deriv_log_binding_ratio (u : ℝ) (hu : 0 < u) :
    u * deriv (fun u ↦ u / (1 + u)) u = u / (1 + u) * (1 - u / (1 + u)) := by
  have hder : HasDerivAt (fun u ↦ u / (1 + u)) _ u :=
    (hasDerivAt_id' _).fun_div ((hasDerivAt_id' _).const_add 1) (by positivity)
  rw [hder.deriv]
  field_simp

/-- At fixed base pressure, the derivative of ln κ with respect to temperature is ΔH°/(RT²). -/
theorem log_binding_ratio_deriv_temperature (hh ss rr T u : ℝ) (hhh : 0 < hh) (hss : 0 < ss) (hrr : 0 < rr) (hT : 0 < T) (hu : 0 < u) :
    deriv (fun T ↦ hh / (rr * T) - ss / rr + log u / 1) T = (-hh) / (rr * T ^ 2) := by
  have hder : HasDerivAt (fun T ↦ hh / (rr * T) - ss / rr + log u / 1) _ T :=
    (((hasDerivAt_const _ hh).fun_div ((hasDerivAt_id' _).const_mul rr) (by positivity)).sub_const (ss / rr)).add_const (log u / 1)
  rw [hder.deriv]
  field_simp
  ring

/-- The derivative of the half-dissociation temperature with respect to the logarithm of the base pressure equals R times the square of that temperature, divided by −ΔH°. -/
theorem half_dissociation_temperature_deriv_log_pressure (hh ss rr u : ℝ) (hhh : 0 < hh) (hss : 0 < ss) (hrr : 0 < rr) (hu : 0 < u)
    (hne : ss - rr * log u ≠ 0) :
    u * deriv (fun u ↦ hh / (ss - rr * log u)) u = rr * (hh / (ss - rr * log u)) ^ 2 / hh := by
  have hder : HasDerivAt (fun u ↦ hh / (ss - rr * log u)) _ u :=
    (hasDerivAt_const _ hh).fun_div ((((hasDerivAt_id' _).log (by positivity)).const_mul rr).const_sub ss) hne
  rw [hder.deriv]
  field_simp
  ring

end BoundFractionAndHalfDissociationTemperature
